import Mathlib

/-!
# Series coefficients for the large-momentum part of the Nozières–Pines correlation energy

In the Nozières–Pines interpolation for the unpolarised uniform electron gas at zero temperature, momentum transfers ħq above a cutoff are treated in second order, keeping only antiparallel spins. With z = q/(2k_F), k_F the Fermi wave number, they contribute −(3/π²)∫T(z)dz/z rydbergs per electron, integrated from the cutoff upward. Here T(z) = ∫₀^∞ F(t)²dt, where F is the Laplace transform of the dimensionless particle–hole spectrum. The variable t is conjugate to the pair energy in units of ħqv_F, with v_F the Fermi velocity.

For z ≤ 1, cj is the coefficient of z^(2j) in T; for z ≥ 1, dj is the coefficient of 1/z^(2j+1). Their closed forms are taken as hypotheses. The index j = 1, 2, … is treated as a positive real number in the theorems. The coefficient of z² is an integral over t.
-/

open Real

namespace SeriesCoefficientsForTheLargeMomentum

/-- For t > 0, the integrand [8(1+t)²e^(−2t)/24 − 2(1+t)e^(−t)/6]/t² of the z² coefficient of T equals one third of the sum of e^(−2t) and the t-derivative of (e^(−t) − e^(−2t))/t. -/
theorem z_squared_coefficient_integrand_eq_derivative_plus_exponential (t : ℝ) (ht : 0 < t) :
    (8 * (1 + t) ^ 2 * exp ((-2) * t) / 24 - 2 * (1 + t) * exp (-t) / 6) / t ^ 2 = (deriv (fun t ↦ (exp (-t) - exp ((-2) * t)) / t) t + exp ((-2) * t)) / 3 := by
  have hder : HasDerivAt (fun t ↦ (exp (-t) - exp ((-2) * t)) / t) _ t :=
    ((hasDerivAt_id' _).fun_neg.exp.fun_sub ((hasDerivAt_id' _).const_mul (-2)).exp).fun_div (hasDerivAt_id' _) (by positivity)
  rw [hder.deriv]
  field_simp
  ring

/-- For j > 0 and nonzero denominators, the coefficient cj = 1/[(j+1)(2j+1)(2j−1)(2j−3)] of the series for z ≤ 1 has the partial fractions −1/[15(j+1)] + 1/[4(2j+1)] − 1/[6(2j−1)] + 1/[20(2j−3)]. -/
theorem small_z_coefficient_partial_fractions (j cj : ℝ) (hj : 0 < j) (hne : (j + 1) * (2 * j + 1) * (2 * j - 1) * (2 * j - 3) ≠ 0)
    (hne1 : 6 * (2 * j - 1) ≠ 0) (hne2 : 20 * (2 * j - 3) ≠ 0)
    (ecj : cj = 1 / ((j + 1) * (2 * j + 1) * (2 * j - 1) * (2 * j - 3))) :
    cj = (-1) / (15 * (j + 1)) + 1 / (4 * (2 * j + 1)) - 1 / (6 * (2 * j - 1)) + 1 / (20 * (2 * j - 3)) := by
  subst ecj
  grind

/-- For j > 0 and nonzero denominators, the coefficient dj = 1/[(j+1)(j+2)(2j−1)(2j+1)] of the series for z ≥ 1 has the partial fractions −1/[15(j+2)] + 1/[3(j+1)] + 2/[15(2j−1)] − 2/[3(2j+1)]. -/
theorem large_z_coefficient_partial_fractions (j dj : ℝ) (hj : 0 < j) (hne : (j + 1) * (j + 2) * (2 * j - 1) * (2 * j + 1) ≠ 0)
    (hne1 : 15 * (2 * j - 1) ≠ 0)
    (edj : dj = 1 / ((j + 1) * (j + 2) * (2 * j - 1) * (2 * j + 1))) :
    dj = (-1) / (15 * (j + 2)) + 1 / (3 * (j + 1)) + 2 / (15 * (2 * j - 1)) - 2 / (3 * (2 * j + 1)) := by
  subst edj
  grind

end SeriesCoefficientsForTheLargeMomentum
